import Mathlib

/-!
# Two-state defects coupled to a soft lattice mode: relaxation and stability

A damped harmonic lattice mode is coupled to defects that hop between two states σ = ±1. A defect at local mass-weighted displacement φ has energy −hσφ and leaves state σ at the rate (1 − σ tanh(hφ/(k_B T)))/(2τ). In the theorems, st is the time τ, m is the mean of σ, so that the states ±1 have probabilities (1 ± m)/2, and u is tanh(hφ/(k_B T)).

In the mean-field linear response, sA is ω∞², the squared mode frequency when the defects cannot follow; sD is δ², the amount by which defects that follow completely lower it; and sG is the viscous damping rate Γ. With time dependence e^{st}, where this exponent's s is the complex rate and t the time, the poles of the susceptibility are the roots of τs³ + (1 + Γτ)s² + (Γ + ω∞²τ)s + (ω∞² − δ²).
-/

open Real

namespace TwoStateDefectsCoupledToA

/-- The gain and loss terms from hops between the two defect states, each hop changing σ by 2, add up to −(m − u)/τ. This is the rate of change of the mean defect state, a relaxation towards tanh(hφ/(k_B T)) with time τ. -/
theorem mean_defect_state_rate_from_hopping_rates (m u st : ℝ) (hst : 0 < st) :
    2 * ((-(1 + m)) / 2 * (1 - u) / (2 * st) + (1 - m) / 2 * (1 + u) / (2 * st)) = (-(m - u)) / st := by
  ring

/-- For the cubic whose roots are the poles of the susceptibility, the product of the two middle coefficients minus the product of the two outer ones equals Γ + Γ²τ + Γω∞²τ² + δ²τ. -/
theorem hurwitz_difference_of_pole_cubic (sA sD sG st : ℝ) (hsA : 0 < sA) (hsD : 0 < sD) (hsG : 0 < sG) (hst : 0 < st) :
    (1 + sG * st) * (sG + sA * st) - st * (sA - sD) = sG + sG ^ 2 * st + sG * sA * st ^ 2 + sD * st := by
  ring

end TwoStateDefectsCoupledToA
